import Mathlib

/-!
# Skin contributions to the apparent moduli of a rectangular beam

A straight beam of rectangular cross-section has a homogeneous elastic core and a bonded skin of zero thickness. Its outer width is b and its outer height is ht. The skin has the same surface modulus S on all four faces: the derivative of its axial surface stress with respect to axial strain, a force per length. Plane sections stay plane and normal to the axis, strains and slopes are small, and only axial strain stores energy. The apparent modulus is the Young's modulus that a homogeneous beam without a skin, with the same outer dimensions, would need for the same stiffness. To the core's modulus the skin adds S·(2/ht + 2/b) in tension, S·(6/ht + 2/b) in bending through the height, and S·(6/b + 2/ht) in bending through the width. These three expressions are the starting point here.
-/

open Real

namespace SkinContributionsToTheApparentModuli

/-- The skin's contribution to the apparent modulus in bending through the height is (3b + ht)/(b + ht) times its contribution in tension. -/
theorem skin_contribution_ratio_bending_to_tension (b ht : ℝ) (hb : 0 < b) (hht : 0 < ht) :
    (6 / ht + 2 / b) / (2 / ht + 2 / b) = (3 * b + ht) / (b + ht) := by
  field_simp
  ring

/-- The skin's contribution to the apparent modulus in bending through the height, minus its contribution in bending through the width, is 4S(1/ht − 1/b). -/
theorem skin_contribution_difference_between_bending_directions (S b ht : ℝ) (hS : 0 < S) (hb : 0 < b) (hht : 0 < ht) :
    S * (6 / ht + 2 / b) - S * (6 / b + 2 / ht) = 4 * S * (1 / ht - 1 / b) := by
  ring

end SkinContributionsToTheApparentModuli
